import Mathlib

/-!
# Pass time and throughput of a step-and-scan exposure tool

A scanner completes a wafer layer in nn identical passes, each exposing ff fields of length hh (along the scan) and width w. Each field crosses a slit of height sl at constant speed u, travelling hh + sl. Overheads tf per field and tw per pass add to the scan times, so a pass lasts Cu = tw + ff·(tf + (hh + sl)/u). In uninterrupted operation the wafer rate is 1/(nn × pass time).

With dose dd per pass and greatest slit power p at the wafer, the dose-limited speed is p/(dd·w); it applies when below the stage's top speed. The dose-limited pass time is Cd = tw + ff·tf + ff·dd·w·(hh + sl)/p.

Overheads are constant, except in the last theorem, where reversing the stage at acceleration of magnitude acc adds 2u/acc to tf. All quantities are positive.
-/

open Real

namespace PassTimeAndThroughputOfA

/-- With constant overheads, the derivative of the pass time with respect to the scan speed u is −ff·(hh + sl)/u². -/
theorem pass_time_deriv_speed (sl hh u tf tw ff : ℝ) (hsl : 0 < sl) (hhh : 0 < hh) (hu : 0 < u) (htf : 0 < tf)
    (htw : 0 < tw) (hff : 0 < ff) :
    deriv (fun u ↦ tw + ff * (tf + (hh + sl) / u)) u = (-ff) * (hh + sl) / u ^ 2 := by
  have hder : HasDerivAt (fun u ↦ tw + ff * (tf + (hh + sl) / u)) _ u :=
    ((((hasDerivAt_const _ (hh + sl)).fun_div (hasDerivAt_id' _) (by positivity)).const_add tf).const_mul ff).const_add tw
  rw [hder.deriv]
  ring

/-- At the scan speed p/(dd·w), the pass time equals Cd, the overhead tw + ff·tf plus the scan term ff·dd·w·(hh + sl)/p. -/
theorem pass_time_at_dose_limited_speed (p w sl hh tf tw dd ff Cd : ℝ) (hp : 0 < p) (hw : 0 < w) (hsl : 0 < sl) (hhh : 0 < hh)
    (htf : 0 < tf) (htw : 0 < tw) (hdd : 0 < dd) (hff : 0 < ff)
    (eCd : Cd = tw + ff * tf + ff * dd * w * (hh + sl) / p) :
    tw + ff * (tf + (hh + sl) / (p / (dd * w))) = Cd := by
  subst eCd
  field_simp
  ring

/-- The derivative of the dose-limited pass time with respect to the dose dd is ff·w·(hh + sl)/p, independent of the dose. -/
theorem dose_limited_pass_time_deriv_dose (p w sl hh tf tw dd ff : ℝ) (hp : 0 < p) (hw : 0 < w) (hsl : 0 < sl) (hhh : 0 < hh)
    (htf : 0 < tf) (htw : 0 < tw) (hdd : 0 < dd) (hff : 0 < ff) :
    deriv (fun dd ↦ tw + ff * tf + ff * dd * w * (hh + sl) / p) dd = ff * w * (hh + sl) / p := by
  have hder : HasDerivAt (fun dd ↦ tw + ff * tf + ff * dd * w * (hh + sl) / p) _ dd :=
    (((((hasDerivAt_id' _).const_mul ff).mul_const w).mul_const (hh + sl)).div_const p).const_add (tw + ff * tf)
  rw [hder.deriv]
  ring

/-- The scan speed u times the derivative of the logarithm of the wafer rate with respect to u equals ff·(hh + sl)/(u·Cu), the fraction of a pass spent scanning. -/
theorem rate_speed_sensitivity_eq_scan_fraction (sl hh u tf tw nn ff Cu : ℝ) (hsl : 0 < sl) (hhh : 0 < hh) (hu : 0 < u) (htf : 0 < tf)
    (htw : 0 < tw) (hnn : 0 < nn) (hff : 0 < ff) (eCu : Cu = tw + ff * (tf + (hh + sl) / u)) :
    u * deriv (fun u ↦ log (1 / (nn * (tw + ff * (tf + (hh + sl) / u))))) u = ff * (hh + sl) / (u * Cu) := by
  subst eCu
  have hder : HasDerivAt (fun u ↦ log (1 / (nn * (tw + ff * (tf + (hh + sl) / u))))) _ u :=
    ((hasDerivAt_const _ 1).fun_div ((((((hasDerivAt_const _ (hh + sl)).fun_div (hasDerivAt_id' _) (by positivity)).const_add tf).const_mul ff).const_add tw).const_mul nn) (by positivity)).log (by positivity)
  rw [hder.deriv]
  field_simp
  ring

/-- The power p times the derivative of the logarithm of the dose-limited wafer rate with respect to p equals 1 − (tw + ff·tf)/Cd, the fraction of a pass spent scanning. -/
theorem dose_limited_rate_power_sensitivity_eq_scan_fraction (p w sl hh tf tw dd nn ff Cd : ℝ) (hp : 0 < p) (hw : 0 < w) (hsl : 0 < sl) (hhh : 0 < hh)
    (htf : 0 < tf) (htw : 0 < tw) (hdd : 0 < dd) (hnn : 0 < nn) (hff : 0 < ff)
    (eCd : Cd = tw + ff * tf + ff * dd * w * (hh + sl) / p) :
    p * deriv (fun p ↦ log (1 / (nn * (tw + ff * tf + ff * dd * w * (hh + sl) / p)))) p = 1 - (tw + ff * tf) / Cd := by
  subst eCd
  have hder : HasDerivAt (fun p ↦ log (1 / (nn * (tw + ff * tf + ff * dd * w * (hh + sl) / p)))) _ p :=
    ((hasDerivAt_const _ 1).fun_div ((((hasDerivAt_const _ (ff * dd * w * (hh + sl))).fun_div (hasDerivAt_id' _) (by positivity)).const_add (tw + ff * tf)).const_mul nn) (by positivity)).log (by positivity)
  rw [hder.deriv]
  field_simp
  ring

/-- The dose dd times the derivative of the logarithm of the dose-limited wafer rate with respect to dd equals −(1 − (tw + ff·tf)/Cd), minus the fraction of a pass spent scanning. -/
theorem dose_limited_rate_dose_sensitivity_eq_neg_scan_fraction (p w sl hh tf tw dd nn ff Cd : ℝ) (hp : 0 < p) (hw : 0 < w) (hsl : 0 < sl) (hhh : 0 < hh)
    (htf : 0 < tf) (htw : 0 < tw) (hdd : 0 < dd) (hnn : 0 < nn) (hff : 0 < ff)
    (eCd : Cd = tw + ff * tf + ff * dd * w * (hh + sl) / p) :
    dd * deriv (fun dd ↦ log (1 / (nn * (tw + ff * tf + ff * dd * w * (hh + sl) / p)))) dd = -(1 - (tw + ff * tf) / Cd) := by
  subst eCd
  have hder : HasDerivAt (fun dd ↦ log (1 / (nn * (tw + ff * tf + ff * dd * w * (hh + sl) / p)))) _ dd :=
    ((hasDerivAt_const _ 1).fun_div (((((((hasDerivAt_id' _).const_mul ff).mul_const w).mul_const (hh + sl)).div_const p).const_add (tw + ff * tf)).const_mul nn) (by positivity)).log (by positivity)
  rw [hder.deriv]
  field_simp
  ring

/-- When the overhead per field is tf + 2u/acc, including the stage reversal, the derivative of the pass time with respect to the scan speed u is ff·(2/acc − (hh + sl)/u²). -/
theorem pass_time_with_stage_reversal_deriv_speed (sl hh u tf tw acc ff : ℝ) (hsl : 0 < sl) (hhh : 0 < hh) (hu : 0 < u) (htf : 0 < tf)
    (htw : 0 < tw) (hacc : 0 < acc) (hff : 0 < ff) :
    deriv (fun u ↦ tw + ff * (tf + 2 * u / acc + (hh + sl) / u)) u = ff * (2 / acc - (hh + sl) / u ^ 2) := by
  have hder : HasDerivAt (fun u ↦ tw + ff * (tf + 2 * u / acc + (hh + sl) / u)) _ u :=
    ((((((hasDerivAt_id' _).const_mul 2).div_const acc).const_add tf).fun_add ((hasDerivAt_const _ (hh + sl)).fun_div (hasDerivAt_id' _) (by positivity))).const_mul ff).const_add tw
  rw [hder.deriv]
  ring

end PassTimeAndThroughputOfA
